import Mathlib

/-!
# True muonium: density at the origin and the quarkonium width misapplied to muons

True muonium is the Coulomb bound state μ⁺μ⁻, treated nonrelativistically with ħ = c = 1. Here m is the muon mass, al the fine-structure constant α, n the principal quantum number, 2/(m·al) the Bohr radius, and psi2 the nS density at the origin, |ψ(0)|².

Gwrong is the ³S₁ → e⁺e⁻ width obtained from the Van Royen–Weisskopf quarkonium formula 16πα²Q²|ψ(0)|²/M², with squared constituent charge Q² = 1 and bound-state mass M = 2m. That formula contains a colour factor 3, whereas muons are colourless, so Gwrong is three times the correct leading-order width. The formula and the Coulomb density are taken as premises.

In the electron loop of the photon propagator, b is β = √(1 − 4mₑ²/s), with electron mass mₑ and squared photon invariant mass s. Feynman parameters x between (1 − b)/2 and (1 + b)/2 contribute to the loop's imaginary part.
-/

open Real

namespace TrueMuoniumDensityAtTheOrigin

/-- With the Bohr radius a = 2/(mα), the nS density at the origin 1/(πa³n³) equals m³α³/(8πn³). -/
theorem density_at_origin_from_bohr_radius (m al n : ℝ) (hm : 0 < m) (hal : 0 < al) (hn : 0 < n) :
    1 / (π * (2 / (m * al)) ^ 3 * n ^ 3) = m ^ 3 * al ^ 3 / (8 * π * n ^ 3) := by
  field_simp
  ring

/-- At the endpoint x = (1 + β)/2, the product x(1 − x) equals (1 − β²)/4. -/
theorem feynman_parameter_product_at_upper_endpoint (b : ℝ) (hb : 0 < b) :
    (1 + b) / 2 * (1 - (1 + b) / 2) = (1 - b ^ 2) / 4 := by
  ring

end TrueMuoniumDensityAtTheOrigin
